import Mathlib

/-!
# Closure of a water-filled gap between silicon wafers by two oxidations

Water in a uniform gap between two silicon wafers oxidises the silicon: Si + 2 H₂O → SiO₂ + 2 H₂. Reference planes deep in the wafers stay at a fixed separation, the oxide expands only along the wafer normal, and silicon is in excess. The gap is filled, oxidised, refilled with water and oxidised again. The closed fraction is the total reduction of the gap height divided by the original height.

In the first two theorems, q is the fraction of its height by which a gap full of water shrinks when all the water reacts (q < 1). In the first, w is the share of the water left unreacted in each oxidation; in the second, w is the share of the gap occupied by hydrogen during the refill and the second oxidation. In the third, w, u and z are the volumes per SiO₂ unit, silicon atom and water molecule.
-/

open Real

namespace ClosureOfAWaterFilledGap

/-- If a share w of the water stays unreacted in each of the two oxidations, the closed fraction is the complete-conversion value q(2 − q) minus a term linear in w and a term quadratic in w. -/
theorem closed_fraction_with_unreacted_water (q w : ℝ) (hq : 0 < q) (hw : 0 < w) :
    1 - (1 - q * (1 - w)) ^ 2 = q * (2 - q) - 2 * q * (1 - q) * w - q ^ 2 * w ^ 2 := by
  ring

/-- If all the water reacts in both oxidations but hydrogen takes up a share w of the gap at the refill, the closed fraction is the hydrogen-free value q(2 − q) reduced by q(1 − q)w. -/
theorem closed_fraction_with_retained_hydrogen (q w : ℝ) (hq : 0 < q) (hw : 0 < w) :
    1 - (1 - q) * (1 - q * (1 - w)) = q * (2 - q) - q * (1 - q) * w := by
  ring

/-- For two complete oxidations without retained hydrogen, the closed fraction is a quadratic polynomial in the volume u per silicon atom, with coefficients set by the volumes per SiO₂ unit and water molecule. -/
theorem closed_fraction_expanded_in_silicon_volume (w z u : ℝ) (hw : 0 < w) (hz : 0 < z) (hu : 0 < u) :
    1 - (1 - (w - u) / (2 * z)) ^ 2 = w / (2 * z) * (2 - w / (2 * z)) - (1 - w / (2 * z)) * u / z - u ^ 2 / (4 * z ^ 2) := by
  ring

end ClosureOfAWaterFilledGap
